import Mathlib

/-!
# Precursor-mediated sticking: temperature dependence and the effect of a sign error

A molecular beam of constant flux Js, such as As₄ on a model GaAs(001) terrace, hits a uniform surface at zero coverage. A fraction al is trapped in a precursor state, then desorbs or irreversibly chemisorbs with first-order rate constants kd = ν_d·exp(−E_d/k_BT) and ka = ν_a·exp(−E_a/k_BT). Trapping probability, prefactors and barriers are independent of the surface temperature T. The precursor density is nt, at time tt after the beam is switched on.

Further, r = ν_d/ν_a, Dl = E_d − E_a (taken positive), th = k_BT and bb = 1/(k_BT). The steady-state sticking coefficient, the number of molecules chemisorbed per incident molecule, is Ss = al/(1 + kd/ka) = al/(1 + r·exp(−Dl/th)). Reversing the sign of Dl gives the wrong formula Sws = al/(1 + r·exp(Dl/th)).
-/

open Real

namespace PrecursorMediatedStickingTemperatureDependenceAnd

/-- The derivative of the wrong sticking coefficient Sws with respect to the thermal energy th is +(Dl/th²)·Sws·(1 − Sws/al). -/
theorem wrong_sticking_deriv_thermal_energy (al r Dl th Sws : ℝ) (hal : 0 < al) (hr : 0 < r) (hDl : 0 < Dl) (hth : 0 < th)
    (eSws : Sws = al / (1 + r * exp (Dl / th))) :
    deriv (fun th ↦ al / (1 + r * exp (Dl / th))) th = Dl / th ^ 2 * Sws * (1 - Sws / al) := by
  subst eSws
  have hder : HasDerivAt (fun th ↦ al / (1 + r * exp (Dl / th))) _ th :=
    (hasDerivAt_const _ al).fun_div ((((hasDerivAt_const _ Dl).fun_div (hasDerivAt_id' _) (by positivity)).exp.const_mul r).const_add 1) (by positivity)
  rw [hder.deriv]
  field_simp
  ring

/-- The precursor density nt = al·Js/(ka + kd)·(1 − exp(−(ka + kd)·tt)) satisfies the rate equation: its time derivative is the trapped flux al·Js minus the loss (ka + kd)·nt by chemisorption and desorption. -/
theorem precursor_density_satisfies_rate_equation (al ka kd Js tt nt : ℝ) (hal : 0 < al) (hka : 0 < ka) (hkd : 0 < kd) (hJs : 0 < Js)
    (htt : 0 < tt) (ent : nt = al * Js / (ka + kd) * (1 - exp ((-(ka + kd)) * tt))) :
    deriv (fun tt ↦ al * Js / (ka + kd) * (1 - exp ((-(ka + kd)) * tt))) tt = al * Js - (ka + kd) * nt := by
  subst ent
  have hder : HasDerivAt (fun tt ↦ al * Js / (ka + kd) * (1 - exp ((-(ka + kd)) * tt))) _ tt :=
    (((hasDerivAt_id' _).const_mul (-(ka + kd))).exp.const_sub 1).const_mul (al * Js / (ka + kd))
  rw [hder.deriv]
  field_simp
  ring

/-- This expression for the precursor density vanishes at time zero, when the surface is empty. -/
theorem precursor_density_initially_zero (al ka kd Js : ℝ) (hal : 0 < al) (hka : 0 < ka) (hkd : 0 < kd) (hJs : 0 < Js) :
    al * Js / (ka + kd) * (1 - exp ((-(ka + kd)) * 0)) = 0 := by
  norm_num

/-- The derivative of the correct sticking coefficient Ss with respect to the thermal energy th is −(Dl/th²)·Ss·(1 − Ss/al). -/
theorem sticking_deriv_thermal_energy (al r Dl th Ss : ℝ) (hal : 0 < al) (hr : 0 < r) (hDl : 0 < Dl) (hth : 0 < th)
    (eSs : Ss = al / (1 + r * exp ((-Dl) / th))) :
    deriv (fun th ↦ al / (1 + r * exp ((-Dl) / th))) th = (-Dl) / th ^ 2 * Ss * (1 - Ss / al) := by
  subst eSs
  have hder : HasDerivAt (fun th ↦ al / (1 + r * exp ((-Dl) / th))) _ th :=
    (hasDerivAt_const _ al).fun_div ((((hasDerivAt_const _ (-Dl)).fun_div (hasDerivAt_id' _) (by positivity)).exp.const_mul r).const_add 1) (by positivity)
  rw [hder.deriv]
  field_simp
  ring

/-- The apparent activation energy of the correct sticking coefficient, minus the derivative of its logarithm with respect to bb, is −Dl·(1 − 1/(1 + r·exp(−Dl·bb))), that is −Dl·(1 − Ss/al). -/
theorem apparent_activation_energy_of_sticking (al r Dl bb : ℝ) (hal : 0 < al) (hr : 0 < r) (hDl : 0 < Dl) (hbb : 0 < bb) :
    -deriv (fun bb ↦ log (al / (1 + r * exp ((-Dl) * bb)))) bb = (-Dl) * (1 - 1 / (1 + r * exp ((-Dl) * bb))) := by
  have hder : HasDerivAt (fun bb ↦ log (al / (1 + r * exp ((-Dl) * bb)))) _ bb :=
    ((hasDerivAt_const _ al).fun_div ((((hasDerivAt_id' _).const_mul (-Dl)).exp.const_mul r).const_add 1) (by positivity)).log (by positivity)
  rw [hder.deriv]
  field_simp
  ring

/-- The apparent activation energy of the wrong sticking coefficient, minus the derivative of its logarithm with respect to bb, is +Dl·(1 − 1/(1 + r·exp(Dl·bb))), that is +Dl·(1 − Sws/al). -/
theorem apparent_activation_energy_of_wrong_sticking (al r Dl bb : ℝ) (hal : 0 < al) (hr : 0 < r) (hDl : 0 < Dl) (hbb : 0 < bb) :
    -deriv (fun bb ↦ log (al / (1 + r * exp (Dl * bb)))) bb = Dl * (1 - 1 / (1 + r * exp (Dl * bb))) := by
  have hder : HasDerivAt (fun bb ↦ log (al / (1 + r * exp (Dl * bb)))) _ bb :=
    ((hasDerivAt_const _ al).fun_div ((((hasDerivAt_id' _).const_mul Dl).exp.const_mul r).const_add 1) (by positivity)).log (by positivity)
  rw [hder.deriv]
  field_simp
  ring

/-- At the same temperature, the ratio of the correct sticking coefficient to the wrong one is (1 + r·exp(Dl/th))/(1 + r·exp(−Dl/th)). -/
theorem ratio_of_correct_to_wrong_sticking (al r Dl th Ss Sws : ℝ) (hal : 0 < al) (hr : 0 < r) (hDl : 0 < Dl) (hth : 0 < th)
    (eSs : Ss = al / (1 + r * exp ((-Dl) / th))) (eSws : Sws = al / (1 + r * exp (Dl / th))) :
    Ss / Sws = (1 + r * exp (Dl / th)) / (1 + r * exp ((-Dl) / th)) := by
  subst eSws eSs
  field_simp

end PrecursorMediatedStickingTemperatureDependenceAnd
